import Mathlib

/-!
# Dipole fluctuation of a polar liquid under a dielectric boundary

Periodic copies of a box (volume V, temperature T) of isotropic, non-polarisable polar liquid fill a large sphere of radius a, embedded in a continuum of relative permittivity ep. The liquid's static relative permittivity is es, its susceptibility is ch = es − 1, and lm = 1/(2·ep + 1). Classical canonical sampling, linear response and macroscopic electrostatics give the reduced fluctuation of the box's total dipole M as y = ⟨δM²⟩/(3ε₀VkT) = ch/(1 + lm·ch), taken here as a premise.

For uniform polarisation P, p = P/ε₀; r is the distance from the sphere's centre and th the angle from P. fs is a fractional increase of ch, and t is time. Debye relaxation with time constant tp is assumed: tp·dP/dt = −P + ε₀·ch·E, with internal field E = −lm·P/ε₀ for an instantaneously responding boundary and no applied field.
-/

open Real

namespace DipoleFluctuationOfAPolarLiquid

/-- For the potentials p·r·cos(th)/(2·ep + 1) inside the polarised sphere and p·a³·cos(th)/((2·ep + 1)·r²) outside it, the radial electric displacement is continuous at r = a. -/
theorem radial_displacement_continuous_at_sphere_surface (ep a th p : ℝ) (hep : 0 < ep) (ha : 0 < a) (hth : 0 < th) (hp : 0 < p) :
    (-deriv (fun r ↦ p / (2 * ep + 1) * r * cos th) a) + p * cos th = (-ep) * deriv (fun r ↦ p / (2 * ep + 1) * a ^ 3 * cos th / r ^ 2) a := by
  have hder1 : HasDerivAt (fun r ↦ p / (2 * ep + 1) * r * cos th) _ a :=
    ((hasDerivAt_id' _).const_mul (p / (2 * ep + 1))).mul_const (cos th)
  have hder2 : HasDerivAt (fun r ↦ p / (2 * ep + 1) * a ^ 3 * cos th / r ^ 2) _ a :=
    (hasDerivAt_const _ (p / (2 * ep + 1) * a ^ 3 * cos th)).fun_div ((hasDerivAt_id' _).fun_pow 2) (by positivity)
  rw [hder1.deriv, hder2.deriv]
  field_simp
  ring

/-- Written in terms of the two permittivities, the reduced fluctuation ch/(1 + lm·ch) equals Neumann's expression (es − 1)(2·ep + 1)/(2·ep + es). -/
theorem neumann_formula_in_permittivities (ep es : ℝ) (hep : 0 < ep) (hes : 0 < es) (hne : 1 + (es - 1) / (2 * ep + 1) ≠ 0) :
    (es - 1) / (1 + (es - 1) / (2 * ep + 1)) = (es - 1) * (2 * ep + 1) / (2 * ep + es) := by
  grind

/-- For a matched boundary, ep = es, Neumann's expression takes the Kirkwood form (es − 1)(2·es + 1)/(3·es). -/
theorem matched_boundary_gives_kirkwood_form (es : ℝ) (hes : 0 < es) :
    (es - 1) * (2 * es + 1) / (2 * es + es) = (es - 1) * (2 * es + 1) / (3 * es) := by
  ring

/-- For a vacuum boundary, ep = 1, Neumann's expression equals 3(es − 1)/(es + 2). -/
theorem reduced_fluctuation_for_vacuum_boundary (es : ℝ) (hes : 0 < es) :
    (es - 1) * (2 * 1 + 1) / (2 * 1 + es) = 3 * (es - 1) / (es + 2) := by
  ring

/-- For a boundary with ep = 0, Neumann's expression equals 1 − 1/es. -/
theorem reduced_fluctuation_for_zero_permittivity_boundary (es : ℝ) (hes : 0 < es) (hne : 2 * 0 + es ≠ 0) :
    (es - 1) * (2 * 0 + 1) / (2 * 0 + es) = 1 - 1 / es := by
  field_simp
  ring

/-- At fixed lm, the logarithmic derivative ∂ln y/∂ln ch of the reduced fluctuation y = ch/(1 + lm·ch) is 1/(1 + lm·ch). -/
theorem log_slope_of_fluctuation_in_susceptibility (ch lm : ℝ) (hch : 0 < ch) (hlm : 0 < lm) :
    ch * deriv (fun ch ↦ log (ch / (1 + lm * ch))) ch = 1 / (1 + lm * ch) := by
  have hder : HasDerivAt (fun ch ↦ log (ch / (1 + lm * ch))) _ ch :=
    ((hasDerivAt_id' _).fun_div (((hasDerivAt_id' _).const_mul lm).const_add 1) (by positivity)).log (by positivity)
  rw [hder.deriv]
  field_simp
  ring

/-- Raising the susceptibility from ch to ch·(1 + fs) at fixed lm increases the reduced fluctuation by the fraction fs/(1 + lm·ch·(1 + fs)). -/
theorem relative_fluctuation_change_for_finite_susceptibility_rise (ch lm fs : ℝ) (hch : 0 < ch) (hlm : 0 < lm) (hfs : 0 < fs) :
    ch * (1 + fs) / (1 + lm * ch * (1 + fs)) / (ch / (1 + lm * ch)) - 1 = fs / (1 + lm * ch * (1 + fs)) := by
  field_simp
  ring

/-- The normalised polarisation P(t) = exp(−(1 + lm·ch)·t/tp), which decays with the time constant tp/(1 + lm·ch), satisfies the Debye equation with the boundary's field, tp·dP/dt = −P − ch·lm·P. -/
theorem exponential_decay_solves_debye_equation_with_boundary (ch lm t tp : ℝ) (hch : 0 < ch) (hlm : 0 < lm) (ht : 0 < t) (htp : 0 < tp) :
    tp * deriv (fun t ↦ exp ((-(1 + lm * ch)) * t / tp)) t = (-exp ((-(1 + lm * ch)) * t / tp)) - ch * lm * exp ((-(1 + lm * ch)) * t / tp) := by
  have hder : HasDerivAt (fun t ↦ exp ((-(1 + lm * ch)) * t / tp)) _ t :=
    (((hasDerivAt_id' _).const_mul (-(1 + lm * ch))).div_const tp).exp
  rw [hder.deriv]
  field_simp
  ring

end DipoleFluctuationOfAPolarLiquid
